import Mathlib

/-!
# Diffusion into a deep trench: the mouth profile and the damping factor

Nickel ions diffuse steadily, with a constant diffusion coefficient, into a long trench of width w and depth L. The side walls are inert, and the concentration is zero at the floor. At the mouth it is prescribed as C₀[1 + ep·cos(2πx/w)], where x is the distance from one side wall, C₀ the mean concentration at the mouth and ep the relative amplitude of the variation. At height z above the floor, the solution of Laplace's equation divided by C₀ is z/L + ep·cos(2πx/w)·sinh(2πz/w)/sinh(2πL/w).

The variable y is the wavenumber of a cosine variation across the trench times the depth, which is 2πL/w for the variation above. The damping factor y/sinh y is the relative amplitude of the flux at the floor divided by the relative amplitude of the concentration at the mouth.
-/

open Real

namespace DiffusionIntoADeepTrenchThe

/-- At the mouth, z = L, the solution for the concentration divided by C₀ equals the prescribed profile 1 + ep·cos(2πx/w). -/
theorem relative_concentration_at_mouth (x L w ep : ℝ) (hx : 0 < x) (hL : 0 < L) (hw : 0 < w) (hep : 0 < ep) :
    L / L + ep * cos (2 * π * x / w) * sinh (2 * π * L / w) / sinh (2 * π * L / w) = 1 + ep * cos (2 * π * x / w) := by
  field_simp

/-- For y > 0, the derivative of the damping factor y/sinh y with respect to y is (sinh y − y cosh y)/sinh² y. -/
theorem deriv_damping_factor (y : ℝ) (hy : 0 < y) :
    deriv (fun y ↦ y / sinh y) y = (sinh y - y * cosh y) / (sinh y) ^ 2 := by
  have hder : HasDerivAt (fun y ↦ y / sinh y) _ y :=
    (hasDerivAt_id' _).fun_div (hasDerivAt_id' _).sinh (by positivity)
  rw [hder.deriv]
  ring

/-- For y > 0, the numerator sinh y − y cosh y in the slope of the damping factor has the derivative −y sinh y with respect to y. -/
theorem deriv_numerator_of_damping_slope (y : ℝ) (hy : 0 < y) :
    deriv (fun y ↦ sinh y - y * cosh y) y = (-y) * sinh y := by
  have hder : HasDerivAt (fun y ↦ sinh y - y * cosh y) _ y :=
    (hasDerivAt_id' _).sinh.fun_sub ((hasDerivAt_id' _).fun_mul (hasDerivAt_id' _).cosh)
  rw [hder.deriv]
  ring

end DiffusionIntoADeepTrenchThe
